import Mathlib

/-!
# Size distribution and product-to-seed mass ratio of a well-mixed granule bed

Silicon seeds enter a fluidised bed, grow by deposition from silane and leave as granules. The bed is well mixed and in a steady state. Seeds and granules are spheres of equal density; they neither break nor stick together, and no new ones form from the gas.

L is the granule diameter, L0 the diameter of every seed, and G the growth rate of the diameter, constant and the same for all granules. Fn is the number of seeds fed per unit time. Each granule has the same probability k per unit time of being withdrawn, so the mean residence time is 1/k. n is the number of granules in the bed per unit of diameter, at diameter L.

The growth number a = G/(k·L0) is the diameter gained in one mean residence time, divided by the seed diameter. Ra is the product mass rate divided by the seed mass rate.
-/

open Real

namespace SizeDistributionAndProductToSeed

/-- The exponential size distribution n = (Fn/G)·exp(−k(L − L0)/G) satisfies the steady-state number balance G·dn/dL = −k·n. -/
theorem exponential_size_distribution_satisfies_number_balance (L L0 G k Fn n : ℝ) (hL : 0 < L) (hL0 : 0 < L0) (hG : 0 < G) (hk : 0 < k) (hFn : 0 < Fn)
    (en : n = Fn / G * exp ((-k) * (L - L0) / G)) :
    G * deriv (fun L ↦ Fn / G * exp ((-k) * (L - L0) / G)) L = (-k) * n := by
  subst en
  have hder : HasDerivAt (fun L ↦ Fn / G * exp ((-k) * (L - L0) / G)) _ L :=
    ((((hasDerivAt_id' _).sub_const L0).const_mul (-k)).div_const G).exp.const_mul (Fn / G)
  rw [hder.deriv]
  field_simp

/-- The mass ratio Ra = 1 + 3a + 6a² + 6a³ of the well-mixed bed differs from the ratio (1 + a)³ for equal residence times by 3a² + 5a³. -/
theorem mass_ratio_excess_over_equal_residence_times (a Ra : ℝ) (ha : 0 < a) (eRa : Ra = 1 + 3 * a + 6 * a ^ 2 + 6 * a ^ 3) :
    Ra - (1 + a) ^ 3 = 3 * a ^ 2 + 5 * a ^ 3 := by
  subst eRa
  ring

end SizeDistributionAndProductToSeed
